import Mathlib

/-!
# Step response, recovery time and contrast signal of a logarithmic pixel

A logarithmic pixel has a node of constant capacitance Cs, fed by an instantaneous, saturated weak-inversion load whose current I the pixel reports. Us = kT/q is the thermal voltage, and Qs = Cs·Us. Starting from steady state, the voltage-independent current drawn from the node jumps at time t = 0.

In the step response, A0 and A1 are the drawn currents before and after the jump. For switching off a headlight, Hs is its photocurrent, Ls the remaining current (background plus dark), and es the tolerance on |Ls/I − 1| that defines settling. The dark current is assumed proportional to exp(−Es/Ts), with Ts the temperature and Es the activation energy divided by Boltzmann's constant. In the contrast theorems, A0 is instead the dark current, x is the background photocurrent, and Us·log(x + A0) is minus the steady node voltage, up to a constant.
-/

open Real

namespace StepResponseRecoveryTimeAndContrast

/-- The reported current I(t) = A1/(1 + (A1/A0 − 1)·exp(−A1·t/Qs)) satisfies the logistic equation dI/dt = I·(A1 − I)/Qs at any t > 0 where its denominator is nonzero. -/
theorem step_response_satisfies_logistic_equation (t A0 A1 Qs : ℝ) (ht : 0 < t) (hA0 : 0 < A0) (hA1 : 0 < A1) (hQs : 0 < Qs)
    (hne : 1 + (A1 / A0 - 1) * exp ((-A1) * t / Qs) ≠ 0) :
    deriv (fun t ↦ A1 / (1 + (A1 / A0 - 1) * exp ((-A1) * t / Qs))) t = A1 / (1 + (A1 / A0 - 1) * exp ((-A1) * t / Qs)) * (A1 - A1 / (1 + (A1 / A0 - 1) * exp ((-A1) * t / Qs))) / Qs := by
  have hder : HasDerivAt (fun t ↦ A1 / (1 + (A1 / A0 - 1) * exp ((-A1) * t / Qs))) _ t :=
    (hasDerivAt_const _ A1).fun_div (((((hasDerivAt_id' _).const_mul (-A1)).div_const Qs).exp.const_mul (A1 / A0 - 1)).const_add 1) hne
  rw [hder.deriv]
  grind

/-- The reciprocal of the reported current, y(t) = (1 + (A1/A0 − 1)·exp(−A1·t/Qs))/A1, satisfies the linear equation dy/dt = (1 − A1·y)/Qs for t > 0. -/
theorem reciprocal_current_satisfies_linear_equation (t A0 A1 Qs : ℝ) (ht : 0 < t) (hA0 : 0 < A0) (hA1 : 0 < A1) (hQs : 0 < Qs) :
    deriv (fun t ↦ (1 + (A1 / A0 - 1) * exp ((-A1) * t / Qs)) / A1) t = (1 - (1 + (A1 / A0 - 1) * exp ((-A1) * t / Qs))) / Qs := by
  have hder : HasDerivAt (fun t ↦ (1 + (A1 / A0 - 1) * exp ((-A1) * t / Qs)) / A1) _ t :=
    (((((hasDerivAt_id' _).const_mul (-A1)).div_const Qs).exp.const_mul (A1 / A0 - 1)).const_add 1).div_const A1
  rw [hder.deriv]
  field_simp
  ring

/-- For the switch-off time t_off = (Qs/Ls)·Λ, with Λ = log(Hs/(es·(Hs + Ls))) nonzero, the relative change of t_off per relative change of the headlight current Hs is Ls/((Hs + Ls)·Λ). -/
theorem switch_off_time_log_slope_in_headlight_current (Qs Hs Ls es : ℝ) (hQs : 0 < Qs) (hHs : 0 < Hs) (hLs : 0 < Ls) (hes : 0 < es)
    (hne : Qs / Ls * log (Hs / (es * (Hs + Ls))) ≠ 0)
    (hne1 : (Hs + Ls) * log (Hs / (es * (Hs + Ls))) ≠ 0) :
    Hs * deriv (fun Hs ↦ Qs / Ls * log (Hs / (es * (Hs + Ls)))) Hs / (Qs / Ls * log (Hs / (es * (Hs + Ls)))) = Ls / ((Hs + Ls) * log (Hs / (es * (Hs + Ls)))) := by
  have hder : HasDerivAt (fun Hs ↦ Qs / Ls * log (Hs / (es * (Hs + Ls)))) _ Hs :=
    (((hasDerivAt_id' _).fun_div (((hasDerivAt_id' _).add_const Ls).const_mul es) (by positivity)).log (by positivity)).const_mul (Qs / Ls)
  rw [hder.deriv]
  field_simp
  ring

/-- The relative change of the dark current's activation factor exp(−Es/Ts) per relative change of the temperature Ts is Es/Ts. -/
theorem activated_dark_current_log_slope_in_temperature (Ts Es : ℝ) (hTs : 0 < Ts) (hEs : 0 < Es) :
    Ts * deriv (fun Ts ↦ exp ((-Es) / Ts)) Ts / exp ((-Es) / Ts) = Es / Ts := by
  have hder : HasDerivAt (fun Ts ↦ exp ((-Es) / Ts)) _ Ts :=
    ((hasDerivAt_const _ (-Es)).fun_div (hasDerivAt_id' _) (by positivity)).exp
  rw [hder.deriv]
  field_simp
  ring

/-- The contrast signal, x times the derivative of Us·log(x + A0) with respect to the background photocurrent x, equals the thermal voltage Us times the background fraction x/(x + A0) of the total current. -/
theorem contrast_signal_eq_thermal_voltage_mul_background_fraction (A0 Us x : ℝ) (hA0 : 0 < A0) (hUs : 0 < Us) (hx : 0 < x) :
    x * deriv (fun x ↦ Us * log (x + A0)) x = Us * x / (x + A0) := by
  have hder : HasDerivAt (fun x ↦ Us * log (x + A0)) _ x :=
    (((hasDerivAt_id' _).add_const A0).log (by positivity)).const_mul Us
  rw [hder.deriv]
  ring

/-- The contrast signal divided by the time constant Cs·Us/(x + A0) equals x/Cs, the background photocurrent over the capacitance, whatever the dark current A0 and the thermal voltage Us. -/
theorem contrast_signal_div_time_constant_eq_background_div_capacitance (A0 Cs Us x : ℝ) (hA0 : 0 < A0) (hCs : 0 < Cs) (hUs : 0 < Us) (hx : 0 < x) :
    x * deriv (fun x ↦ Us * log (x + A0)) x / (Cs * Us / (x + A0)) = x / Cs := by
  have hder : HasDerivAt (fun x ↦ Us * log (x + A0)) _ x :=
    (((hasDerivAt_id' _).add_const A0).log (by positivity)).const_mul Us
  rw [hder.deriv]
  field_simp

end StepResponseRecoveryTimeAndContrast
